import Mathlib

/-!
# Adatom density on a mask in selective tungsten deposition

During selective tungsten deposition, an SiO₂ mask receives Fs adatoms per area and time. Before islands form, adatoms are lost at a rate equal to their density divided by their lifetime ts. On a wide mask, far from every window, diffusion is neglected; the density starts at zero and is Fs·ts·(1 − exp(−tt/ts)) at time tt. A mask stripe of full width W0 lies between two windows that absorb every arriving adatom. There, adatoms also diffuse with surface diffusivity Dd, and Ls is the diffusion length, the square root of Dd times the lifetime. The steady density at distance x from the stripe's centre line is (Fs·Ls²/Dd)·(1 − cosh(x/Ls)/cosh(W0/(2·Ls))).
-/

open Real

namespace AdatomDensityOnAMaskIn

/-- On a wide mask, the time derivative of the adatom density Fs·ts·(1 − exp(−tt/ts)) equals the supply Fs minus the loss rate, which is the density divided by ts. -/
theorem wide_mask_density_rate_eq_supply_sub_loss (Fs ts tt : ℝ) (hFs : 0 < Fs) (hts : 0 < ts) (htt : 0 < tt) :
    deriv (fun tt ↦ Fs * ts * (1 - exp ((-tt) / ts))) tt = Fs - Fs * (1 - exp ((-tt) / ts)) := by
  have hder : HasDerivAt (fun tt ↦ Fs * ts * (1 - exp ((-tt) / ts))) _ tt :=
    (((hasDerivAt_id' _).fun_neg.div_const ts).exp.const_sub 1).const_mul (Fs * ts)
  rw [hder.deriv]
  field_simp
  ring

/-- The steady adatom density profile of the stripe is zero at the edge x = W0/2. -/
theorem steady_stripe_density_zero_at_edge (W0 Ls Dd Fs : ℝ) (hW0 : 0 < W0) (hLs : 0 < Ls) (hDd : 0 < Dd) (hFs : 0 < Fs) :
    Fs * Ls ^ 2 / Dd * (1 - cosh (W0 / 2 / Ls) / cosh (W0 / (2 * Ls))) = 0 := by
  field_simp
  ring

end AdatomDensityOnAMaskIn
